import Mathlib

/-!
# Damped Jacobi smoothing for anisotropic heat conduction

Steady heat conduction with prescribed surface temperature is solved on a rectangular grid by damped Jacobi sweeps with damping parameter w. The conductivities are uniform, with principal axes along the grid axes. The coupling along an axis is its conductivity divided by the squared grid spacing; m is the smallest coupling divided by the sum of the couplings of all axes.

A sweep multiplies each error mode by 1 − wλ, where λ is the mode's eigenvalue of the conduction matrix divided by the diagonal entry. For rough modes, which a grid coarsened by 2 along every axis cannot represent separately, λ lies between m and 2. The smoothing factor is the supremum of |1 − wλ| over them. Its least value, (2 − m)/(2 + m), is taken as known, as is the optimal damping 2/(2 + m).

For flat cells in three dimensions with isotropic conductivity, r ≥ 1 is the in-plane spacing (equal on both axes) divided by the cell height, and m = 1/(2 + r²).
-/

open Real

namespace DampedJacobiSmoothingForAnisotropicHeat

/-- Twice the sweep factor at λ = m, minus m times the sweep factor at λ = 2, equals 2 − m, whatever the positive damping parameter w. -/
theorem damping_cancels_from_combined_end_factors (w m : ℝ) (hw : 0 < w) (hm : 0 < m) :
    2 * (1 - w * m) - m * (1 - 2 * w) = 2 - m := by
  ring

/-- The derivative of the optimal smoothing factor with respect to the smallest relative coupling m is −4/(2 + m)². -/
theorem deriv_optimal_smoothing_factor (m : ℝ) (hm : 0 < m) :
    deriv (fun m ↦ (2 - m) / (2 + m)) m = (-4) / (2 + m) ^ 2 := by
  have hder : HasDerivAt (fun m ↦ (2 - m) / (2 + m)) _ m :=
    ((hasDerivAt_id' _).const_sub 2).fun_div ((hasDerivAt_id' _).const_add 2) (by positivity)
  rw [hder.deriv]
  ring

/-- For flat cells with spacing-to-height ratio r, the optimal damping parameter is (2r² + 4)/(2r² + 5). -/
theorem optimal_damping_flat_cells (r : ℝ) (hr : 0 < r) :
    2 / (2 + 1 / (2 + r ^ 2)) = (2 * r ^ 2 + 4) / (2 * r ^ 2 + 5) := by
  field_simp
  ring

/-- For flat cells with spacing-to-height ratio r, the optimal smoothing factor is (2r² + 3)/(2r² + 5). -/
theorem optimal_smoothing_factor_flat_cells (r : ℝ) (hr : 0 < r) :
    (2 - 1 / (2 + r ^ 2)) / (2 + 1 / (2 + r ^ 2)) = (2 * r ^ 2 + 3) / (2 * r ^ 2 + 5) := by
  field_simp
  ring

/-- On a three-dimensional grid, damping with 6/7, the best value for equal couplings, gives a smoothing factor 1 − 6m/7, which differs from the optimal one by 2m(1 − 3m)/(7(2 + m)). -/
theorem smoothing_loss_with_damping_six_sevenths (m : ℝ) (hm : 0 < m) :
    1 - 6 * m / 7 - (2 - m) / (2 + m) = 2 * m * (1 - 3 * m) / (7 * (2 + m)) := by
  field_simp
  ring

end DampedJacobiSmoothingForAnisotropicHeat
